import Mathlib

/-!
# Temple and Eckart bounds on a trial state, and two electrons in a screened 1s orbital

A normalised trial state has mean energy E and energy variance vv. The Hamiltonian has nondegenerate ground energy e0, and its remaining spectrum starts at e0+d. In a superposition of eigenstates at these two energies, p is the upper state's weight. Given b with E < b ≤ e0+d, write g = b−E and x = E−e0. Temple's bound is x ≤ vv/g; Eckart's bound limits the weight outside the ground state to x/(x+g).

In the example (atomic units), two electrons around a nucleus of charge z (3 for Li⁺) share a 1s orbital with exponent k and screening constant sg = z−k. The Hamiltonian multiplies this state by −k²−sg·U+V, where U = 1/r₁+1/r₂ and V = 1/r₁₂. The averages ⟨U⟩=2k, ⟨V⟩=5k/8, ⟨U²⟩=6k², ⟨UV⟩=3k²/2 and ⟨V²⟩=2k²/3 are taken as given.
-/

open Real

namespace TempleAndEckartBoundsOnA

/-- With weight 1−p at energy e0 and weight p at energy e0+d, the mean squared energy minus the squared mean energy is p(1−p)d². -/
theorem two_level_energy_variance (d e0 p : ℝ) (hd : 0 < d) (hp : 0 < p) :
    (1 - p) * e0 ^ 2 + p * (e0 + d) ^ 2 - ((1 - p) * e0 + p * (e0 + d)) ^ 2 = p * (1 - p) * d ^ 2 := by
  ring

/-- For mean energy E = e0+p·d, variance p(1−p)d² and b = e0+d different from E, Temple's expression, E minus the variance divided by b−E, equals the ground energy e0. -/
theorem temple_bound_exact_for_two_level_state (d e0 p : ℝ) (hd : 0 < d) (hp : 0 < p) (hne : e0 + d - (e0 + p * d) ≠ 0) :
    e0 + p * d - p * (1 - p) * d ^ 2 / (e0 + d - (e0 + p * d)) = e0 := by
  field_simp
  ring

/-- For positive x and g, the derivative of the bound x/(x+g) with respect to the energy error x is g/(x+g)². -/
theorem derivative_of_overlap_bound_in_energy_error (x g : ℝ) (hx : 0 < x) (hg : 0 < g) :
    deriv (fun x ↦ x / (x + g)) x = g / (x + g) ^ 2 := by
  have hder : HasDerivAt (fun x ↦ x / (x + g)) _ x :=
    (hasDerivAt_id' _).fun_div ((hasDerivAt_id' _).add_const g) (by positivity)
  rw [hder.deriv]
  ring

/-- For positive vv and g, the bound x/(x+g) evaluated at x = vv/g, the largest energy error allowed by Temple's bound, equals vv/(vv+g²). -/
theorem overlap_bound_at_temple_energy_error (g vv : ℝ) (hg : 0 < g) (hvv : 0 < vv) :
    vv / g / (vv / g + g) = vv / (vv + g ^ 2) := by
  field_simp

/-- With ⟨U⟩ = 2k and ⟨V⟩ = 5k/8, the mean energy −k² − (z−k)⟨U⟩ + ⟨V⟩ of the two electrons equals k² − 2zk + 5k/8. -/
theorem screened_orbital_mean_energy (k z : ℝ) (hk : 0 < k) (hz : 0 < z) :
    (-k ^ 2) - (z - k) * 2 * k + 5 * k / 8 = k ^ 2 - 2 * z * k + 5 * k / 8 := by
  ring

/-- With the given averages, the mean square of V − sg·U minus its squared mean, in units of k², equals 2sg² − sg/2 + 53/192. This is the energy variance of the two-electron trial state divided by k². -/
theorem screened_orbital_scaled_energy_variance (sg : ℝ) :
    6 * sg ^ 2 - 2 * sg * (3 / 2) + 2 / 3 - (5 / 8 - 2 * sg) ^ 2 = 2 * sg ^ 2 - sg / 2 + 53 / 192 := by
  ring

end TempleAndEckartBoundsOnA
